import Mathlib

/-!
# Manganese on the gallium site of GaN: d weight of the upper t₂ level

A Mn atom replaces Ga in GaN at an ideal tetrahedral site. In one spin channel, with real orthonormal orbitals, each t₂ d orbital of Mn couples to one t₂ combination of the four nitrogen hybrids around the site (the vacancy orbital). This gives a two-level problem for one electron.

ea is the energy of the d orbital and eb that of the vacancy orbital, both before coupling; g is the coupling matrix element between them. All three are taken as positive. lamp is the upper of the two resulting energies, (ea + eb)/2 + √((ea − eb)²/4 + g²). wsym is the d weight of the upper state, the squared amplitude of its d orbital, in the form (1 − (eb − ea)/(2√((ea − eb)²/4 + g²)))/2.
-/

open Real

namespace ManganeseOnTheGalliumSiteOf

/-- The d weight of the upper t₂ state, written with its energy as g²/(g² + (lamp − ea)²), equals the closed form wsym in the two orbital energies and the coupling. -/
theorem d_weight_from_upper_energy_eq_closed_form (ea eb g lamp wsym : ℝ) (hea : 0 < ea) (heb : 0 < eb) (hg : 0 < g)
    (hne : 2 * √((ea - eb) ^ 2 / 4 + g ^ 2) ≠ 0) (hne1 : g ^ 2 + (lamp - ea) ^ 2 ≠ 0)
    (elamp : lamp = (ea + eb) / 2 + √((ea - eb) ^ 2 / 4 + g ^ 2))
    (ewsym : wsym = (1 - (eb - ea) / (2 * √((ea - eb) ^ 2 / 4 + g ^ 2))) / 2) :
    g ^ 2 / (g ^ 2 + (lamp - ea) ^ 2) = wsym := by
  subst ewsym elamp
  grind

/-- The derivative of the upper t₂ energy with respect to the d-orbital energy, at fixed vacancy-orbital energy and coupling, equals the d weight of the upper state. -/
theorem deriv_upper_energy_eq_d_weight (ea eb g wsym : ℝ) (hea : 0 < ea) (heb : 0 < eb) (hg : 0 < g)
    (hne : 2 * √((ea - eb) ^ 2 / 4 + g ^ 2) ≠ 0)
    (ewsym : wsym = (1 - (eb - ea) / (2 * √((ea - eb) ^ 2 / 4 + g ^ 2))) / 2) :
    deriv (fun ea ↦ (ea + eb) / 2 + √((ea - eb) ^ 2 / 4 + g ^ 2)) ea = wsym := by
  subst ewsym
  have hder : HasDerivAt (fun ea ↦ (ea + eb) / 2 + √((ea - eb) ^ 2 / 4 + g ^ 2)) _ ea :=
    (((hasDerivAt_id' _).add_const eb).div_const 2).fun_add ((((((hasDerivAt_id' _).sub_const eb).fun_pow 2).div_const 4).add_const (g ^ 2)).sqrt (by positivity))
  rw [hder.deriv]
  ring

end ManganeseOnTheGalliumSiteOf
